import Mathlib

/-!
# Negative shift of a metal deposition potential by complexation: derivatives of ln α

A metal ion Mⁿ⁺, such as Ag⁺, is deposited from a bath in which a ligand L forms the complexes ML and ML₂, with dimensionless cumulative stability constants β₁ and β₂. The premises are equilibrium, ideal activities, pure solid metal, mononuclear complexes and a ligand that binds to the metal alone. Let l be the free ligand concentration divided by 1 mol/L. The ratio of total to free metal ion is α = 1 + β₁l + β₂l². Against an uncomplexed bath of equal total metal concentration, the reversible potential shifts by ΔE = −(RT/nF) ln α, with gas constant R, temperature T and Faraday constant F.

In the theorems, x = √β₂·l is the scaled free ligand concentration, k = β₁/√β₂ is the relative binding strength of the first complex, and log is the natural logarithm. Thus α = 1 + kx + x².
-/

open Real

namespace NegativeShiftOfAMetalDeposition

/-- For fixed k > 0, the derivative of ln α with respect to the scaled free ligand concentration x equals k at x = 0. -/
theorem log_alpha_slope_at_zero_free_ligand (k : ℝ) (hk : 0 < k) :
    deriv (fun x ↦ log (1 + k * x + x ^ 2)) 0 = k := by
  have hder : HasDerivAt (fun x ↦ log (1 + k * x + x ^ 2)) _ 0 :=
    ((((hasDerivAt_id' _).const_mul k).const_add 1).fun_add ((hasDerivAt_id' _).fun_pow 2)).log (by positivity)
  rw [hder.deriv]
  ring

/-- For fixed x > 0, the derivative of ln α with respect to the relative binding strength k equals x/(1 + x²) at k = 0. -/
theorem log_alpha_slope_in_binding_strength_at_zero (x : ℝ) (hx : 0 < x) :
    deriv (fun k ↦ log (1 + k * x + x ^ 2)) 0 = x / (1 + x ^ 2) := by
  have hder : HasDerivAt (fun k ↦ log (1 + k * x + x ^ 2)) _ 0 :=
    ((((hasDerivAt_id' _).mul_const x).const_add 1).add_const (x ^ 2)).log (by positivity)
  rw [hder.deriv]
  ring

/-- For x > 0 and fixed k > 0, x times the derivative of ln α with respect to x equals (kx + 2x²)/α, the expression for the mean number of bound ligands per metal ion. -/
theorem logarithmic_slope_of_alpha_eq_bound_ligand_per_metal (x k : ℝ) (hx : 0 < x) (hk : 0 < k) :
    x * deriv (fun x ↦ log (1 + k * x + x ^ 2)) x = (k * x + 2 * x ^ 2) / (1 + k * x + x ^ 2) := by
  have hder : HasDerivAt (fun x ↦ log (1 + k * x + x ^ 2)) _ x :=
    ((((hasDerivAt_id' _).const_mul k).const_add 1).fun_add ((hasDerivAt_id' _).fun_pow 2)).log (by positivity)
  rw [hder.deriv]
  ring

end NegativeShiftOfAMetalDeposition
